import Mathlib

/-!
# Peak current of a thin-film transistor with velocity saturation

An n-channel thin-film transistor has channel length L, width W and gate-insulator capacitance per area c. In the gradual-channel approximation, without diffusion, electrons drift at the speed μE/(1 + E/E_c) in a field E, where μ is the mobility, v_s the saturation speed and E_c = v_s/μ. Up to its peak, the current at drain voltage V_d is I = W c v_s (G V_d − V_d²/2)/(D + V_d).

Here G is the gate voltage minus the threshold voltage, and D = E_c L is the voltage drop that a uniform field E_c would produce along the channel. The current peaks at V_d = D(√(1 + 2G/D) − 1). The ratio G/D is called s, and f is the peak current divided by W c v_s G.
-/

open Real

namespace PeakCurrentOfAThinFilm

/-- At the drain voltage D(√(1 + 2G/D) − 1), the current divided by W c v_s equals G(√(1 + 2G/D) − 1)/(√(1 + 2G/D) + 1). -/
theorem current_at_peak_drain_voltage (G D : ℝ) (hG : 0 < G) (hD : 0 < D) (hne : D + D * (√(1 + 2 * G / D) - 1) ≠ 0) :
    (G * (D * (√(1 + 2 * G / D) - 1)) - (D * (√(1 + 2 * G / D) - 1)) ^ 2 / 2) / (D + D * (√(1 + 2 * G / D) - 1)) = G * (√(1 + 2 * G / D) - 1) / (√(1 + 2 * G / D) + 1) := by
  grind

/-- If the peak-current factor is f = (√(1 + 2s) − 1)/(√(1 + 2s) + 1) with s positive, then f/s equals 2/(1 + √(1 + 2s))². -/
theorem peak_current_factor_div_s (s f : ℝ) (hs : 0 < s) (ef : f = (√(1 + 2 * s) - 1) / (√(1 + 2 * s) + 1)) :
    f / s = 2 / (1 + √(1 + 2 * s)) ^ 2 := by
  subst ef
  grind

end PeakCurrentOfAThinFilm
